import Mathlib

/-!
# Diamine threshold for losing the Cu₂O field: mean ligand number and scaling

Cu and Cu₂O are in equilibrium with an ideal solution of Cu²⁺, CuL²⁺ and CuL₂²⁺ (L a neutral diamine) at fixed temperature and pH. Concentrations are divided by 1 mol/L; u and v are the cumulative formation constants of CuL²⁺ and CuL₂²⁺. At free unprotonated ligand concentration z, Az = 1 + uz + vz² is the ratio of total dissolved Cu(II) to free Cu²⁺, and nz is the mean ligand number per dissolved copper.

Let S = KC/H², with K the constant of Cu + Cu²⁺ + H₂O ⇌ Cu₂O + 2H⁺, C the total dissolved Cu(II) and H the proton concentration. By the Nernst equation, the Cu₂O field of the potential–pH diagram closes when Az = S. With w = S − 1 > 0, this free-ligand threshold is Lw = (√(u² + 4vw) − u)/(2v), and nw is the mean ligand number there.
-/

open Real

namespace DiamineThresholdForLosingTheCu

/-- The derivative of ln Az, the logarithm of the ratio of total to free Cu(II), with respect to the logarithm of the free-ligand concentration z equals the mean ligand number: z · d(ln Az)/dz = nz. -/
theorem deriv_log_copper_ratio_wrt_log_ligand_eq_mean_ligand_number (u v z Az nz : ℝ) (hu : 0 < u) (hv : 0 < v) (hz : 0 < z)
    (eAz : Az = 1 + u * z + v * z ^ 2) (enz : nz = (u * z + 2 * v * z ^ 2) / Az) :
    z * deriv (fun z ↦ log (1 + u * z + v * z ^ 2)) z = nz := by
  subst enz eAz
  have hder : HasDerivAt (fun z ↦ log (1 + u * z + v * z ^ 2)) _ z :=
    ((((hasDerivAt_id' _).const_mul u).const_add 1).fun_add (((hasDerivAt_id' _).fun_pow 2).const_mul v)).log (by positivity)
  rw [hder.deriv]
  ring

/-- At fixed formation constants, the derivative of ln Lw with respect to ln S, where S = 1 + w, is the reciprocal of the mean ligand number at threshold: (1 + w) · (dLw/dw)/Lw = 1/nw. -/
theorem threshold_local_exponent_eq_inverse_mean_ligand_number (u v w Lw nw : ℝ) (hu : 0 < u) (hv : 0 < v) (hw : 0 < w) (hne : Lw ≠ 0) (hne1 : nw ≠ 0)
    (eLw : Lw = (√(u ^ 2 + 4 * v * w) - u) / (2 * v))
    (enw : nw = (u * Lw + 2 * v * Lw ^ 2) / (1 + w)) :
    (1 + w) * deriv (fun w ↦ (√(u ^ 2 + 4 * v * w) - u) / (2 * v)) w / Lw = 1 / nw := by
  subst enw eLw
  have hder : HasDerivAt (fun w ↦ (√(u ^ 2 + 4 * v * w) - u) / (2 * v)) _ w :=
    (((((hasDerivAt_id' _).const_mul (4 * v)).const_add (u ^ 2)).sqrt (by positivity)).sub_const u).div_const (2 * v)
  rw [hder.deriv]
  grind

/-- The mean ligand number at threshold is nw = (1 − 1/S)(2 − 1/(1 + x)), where S = 1 + w and x = v·Lw/u is the ratio of CuL₂²⁺ to CuL²⁺ there. -/
theorem mean_ligand_number_at_threshold_factorization (u v w Lw nw : ℝ) (hu : 0 < u) (hv : 0 < v) (hw : 0 < w) (hne : 1 + v * Lw / u ≠ 0)
    (eLw : Lw = (√(u ^ 2 + 4 * v * w) - u) / (2 * v))
    (enw : nw = (u * Lw + 2 * v * Lw ^ 2) / (1 + w)) :
    nw = (1 - 1 / (1 + w)) * (2 - 1 / (1 + v * Lw / u)) := by
  subst enw eLw
  grind

end DiamineThresholdForLosingTheCu
